import Mathlib

/-!
# Lamb shift for l > 0: the anomalous-moment term and the gaps between shells

One electron of mass m is bound to an infinitely heavy point nucleus, with Zα ≪ 1, principal quantum number n and orbital quantum number l ≥ 1, written lp. Lengths are in units of ħ/(Zαmc), energies in (Zα)²mc², angular momenta in ħ. In the one-loop Lamb shift, the anomalous magnetic moment contributes M = ½n³⟨L·S/r³⟩ times α(Zα)⁴mc²/(πn³). The premises are L·S = [j(j+1) − l(l+1) − 3/4]/2, n³⟨r⁻³⟩ = 1/[l(l+½)(l+1)] and the Bohr energies −1/(2n²). Mplus and Mminus denote −1/[2κ(2l+1)] for total angular momentum j = l+½ (κ = −(l+1)) and j = l−½ (κ = l), respectively. The Bethe logarithm involves excitation energies; om is the one from shell n to shell n+k. The variables lp, n and k are treated as positive reals.
-/

open Real

namespace LambShiftForLTheAnomalous

/-- For j = l+½, half the product of L·S and n³⟨r⁻³⟩ equals −1/[2κ(2l+1)] with κ = −(l+1). -/
theorem magnetic_term_for_j_eq_l_plus_half (lp Mplus : ℝ) (hlp : 0 < lp) (hne : 2 * (-(lp + 1)) * (2 * lp + 1) ≠ 0)
    (eMplus : Mplus = (-1) / (2 * (-(lp + 1)) * (2 * lp + 1))) :
    1 / 2 * (((lp + 1 / 2) * (lp + 3 / 2) - lp * (lp + 1) - 3 / 4) / 2) / (lp * (lp + 1 / 2) * (lp + 1)) = Mplus := by
  subst eMplus
  field_simp
  ring

/-- For j = l−½, half the product of L·S and n³⟨r⁻³⟩ equals −1/[2κ(2l+1)] with κ = l. -/
theorem magnetic_term_for_j_eq_l_minus_half (lp Mminus : ℝ) (hlp : 0 < lp) (eMminus : Mminus = (-1) / (2 * lp * (2 * lp + 1))) :
    1 / 2 * (((lp - 1 / 2) * (lp + 1 / 2) - lp * (lp + 1) - 3 / 4) / 2) / (lp * (lp + 1 / 2) * (lp + 1)) = Mminus := by
  subst eMminus
  field_simp
  ring

/-- The energy k(2n+k)/[2n²(n+k)²] equals ½[1/n² − 1/(n+k)²], the difference between the Bohr energies of shells n+k and n. -/
theorem excitation_energy_eq_bohr_energy_difference (n k om : ℝ) (hn : 0 < n) (hk : 0 < k)
    (eom : om = k * (2 * n + k) / (2 * n ^ 2 * (n + k) ^ 2)) :
    om = (1 / n ^ 2 - 1 / (n + k) ^ 2) / 2 := by
  subst eom
  field_simp
  ring

/-- The magnetic terms of the levels j = l+½ and j = l−½, weighted by their degeneracies 2j+1 = 2l+2 and 2l, sum to zero. -/
theorem weighted_magnetic_terms_of_doublet_cancel (lp Mminus Mplus : ℝ) (hlp : 0 < lp) (hne : 2 * (-(lp + 1)) * (2 * lp + 1) ≠ 0)
    (eMminus : Mminus = (-1) / (2 * lp * (2 * lp + 1)))
    (eMplus : Mplus = (-1) / (2 * (-(lp + 1)) * (2 * lp + 1))) :
    (2 * lp + 2) * Mplus + 2 * lp * Mminus = 0 := by
  subst eMplus eMminus
  field_simp
  ring

end LambShiftForLTheAnomalous
